import Mathlib

/-!
# Core–core repulsion with frozen cores: identities for the Coulomb coefficients

Atoms A and B, a distance R apart, have frozen, spherical, non-overlapping cores. Non-overlapping spherical charges interact as point charges, so in atomic units each Coulomb energy is a coefficient times 1/R. The theorems are algebraic identities for these coefficients.

Here za, zb are the nuclear charges, na, nb the numbers of core electrons, and ca, cb the core charges (nuclear charge minus core electrons). For rigid ions with net charges qa, qb, the spherical, non-overlapping valence clouds hold ca − qa and cb − qb electrons.

Adding the bare nuclear repulsion za·zb/R to the valence energy, instead of the core repulsion ca·cb/R, causes an error D_AB/R, where D_AB = za·zb − ca·cb. For like pairs, D_AA = za² − ca² and D_BB = zb² − cb². Mf is the number of formula units AB in a crystallite. All variables are assumed positive.
-/

open Real

namespace CoreCoreRepulsionWithFrozenCores

/-- For rigid ions with positive core charges and positive net charges, the 1/R coefficients of the attraction of each valence cloud to the other core and of the repulsion between the clouds sum to qa·qb − ca·cb. -/
theorem rigid_ion_valence_coefficient (ca cb qa qb : ℝ) (hca : 0 < ca) (hcb : 0 < cb) (hqa : 0 < qa) (hqb : 0 < qb) :
    (-(ca - qa)) * cb - (cb - qb) * ca + (ca - qa) * (cb - qb) = qa * qb - ca * cb := by
  ring

/-- The 1/R coefficients of the nuclear repulsion, the attraction of each core cloud to the other nucleus and the repulsion between the core clouds sum to the product of the core charges, (za − na)(zb − nb). -/
theorem core_point_charge_terms_eq_product_of_core_charges (za zb na nb : ℝ) (hza : 0 < za) (hzb : 0 < zb) (hna : 0 < na) (hnb : 0 < nb) :
    za * zb - zb * na - za * nb + na * nb = (za - na) * (zb - nb) := by
  ring

/-- The error coefficient D_AB, the product of the nuclear charges minus the product of the core charges, equals za·nb + (zb − nb)·na. -/
theorem pair_error_coefficient_in_core_electron_numbers (za zb na nb : ℝ) (hza : 0 < za) (hzb : 0 < zb) (hna : 0 < na) (hnb : 0 < nb) :
    za * zb - (za - na) * (zb - nb) = za * nb + (zb - nb) * na := by
  ring

/-- The sum D_AA + D_BB + 2·D_AB equals the square of the total nuclear charge of a formula unit minus the square of its total core charge. -/
theorem summed_error_coefficients_eq_difference_of_squares (za zb ca cb : ℝ) (hza : 0 < za) (hzb : 0 < zb) (hca : 0 < ca) (hcb : 0 < cb) :
    za ^ 2 - ca ^ 2 + (zb ^ 2 - cb ^ 2) + 2 * (za * zb - ca * cb) = (za + zb) ^ 2 - (ca + cb) ^ 2 := by
  ring

/-- Summed over Mf(Mf − 1)/2 like pairs of each kind and Mf² unlike pairs, the error coefficients give Mf(Mf − 1)/2 · ((za + zb)² − (ca + cb)²) + Mf·D_AB. -/
theorem crystallite_sum_of_pair_error_coefficients (za zb ca cb Mf : ℝ) (hza : 0 < za) (hzb : 0 < zb) (hca : 0 < ca) (hcb : 0 < cb)
    (hMf : 0 < Mf) :
    Mf * (Mf - 1) / 2 * (za ^ 2 - ca ^ 2 + (zb ^ 2 - cb ^ 2)) + Mf ^ 2 * (za * zb - ca * cb) = Mf * (Mf - 1) / 2 * ((za + zb) ^ 2 - (ca + cb) ^ 2) + Mf * (za * zb - ca * cb) := by
  ring

end CoreCoreRepulsionWithFrozenCores
